import Mathlib

/-!
# Continuum gap of a half-filled Möbius annulene and its first lattice correction

A Möbius annulene is modelled as a Hückel ring of M sites with equal bonds and hopping energy t, in which the bond closing the ring changes sign. For even M the dimensionless wave numbers are q = ±π/M, ±3π/M, …, with orbital energies 2t(1 − cos q) = tq² − tq⁴/12 + …. Here tq² is the continuum energy and −tq⁴/12 is its first lattice correction. Let M be divisible by four, and let M noninteracting electrons fill the orbitals two at a time. The highest occupied pair of orbitals then has |q| = q₋ = π/2 − π/M, and the lowest unoccupied pair has |q| = q₊ = π/2 + π/M. The gap is the energy difference between these pairs. The theorems are algebraic identities in which the number of sites M is treated as a positive real number.
-/

open Real

namespace ContinuumGapOfAHalfFilled

/-- The continuum gap in units of the hopping energy, q₊² − q₋² with q± = π/2 ± π/M, equals 2π²/M. -/
theorem continuum_gap_in_units_of_hopping_energy (M : ℝ) (hM : 0 < M) :
    (π / 2 + π / M) ^ 2 - (π / 2 - π / M) ^ 2 = 2 * π ^ 2 / M := by
  ring

/-- The first relative lattice correction to the continuum gap, −(q₊⁴ − q₋⁴)/(12(q₊² − q₋²)) with q± = π/2 ± π/M and a nonzero denominator, equals −(π²/24)(1 + 4/M²). -/
theorem first_relative_lattice_correction_to_gap (M : ℝ) (hM : 0 < M) (hne : 12 * ((π / 2 + π / M) ^ 2 - (π / 2 - π / M) ^ 2) ≠ 0) :
    (-((π / 2 + π / M) ^ 4 - (π / 2 - π / M) ^ 4)) / (12 * ((π / 2 + π / M) ^ 2 - (π / 2 - π / M) ^ 2)) = (-(π ^ 2 / 24)) * (1 + 4 / M ^ 2) := by
  grind

end ContinuumGapOfAHalfFilled
